import Mathlib

/-!
# Misfit dislocation in a linearly graded layer: elastic constants and threshold derivatives

A coherent layer of thickness hs on a thick substrate has misfit gs·z at height z. Elasticity is linear and isotropic, with shear modulus ms and Poisson's ratio ns in layer and substrate. A straight misfit dislocation lies parallel to the flat surface at depth ds. Its Burgers vector has length bs and makes angle be with the line and angle la with the in-plane normal to the line. Its self-energy per length is taken as K·ln(as1·ds/bs), with core parameter as1 and K = ms·bs²(1 − ns·cos²(be))/(4π(1 − ns)). With the biaxial modulus M, the length As is K/(M·bs·cos(la)).

Inserting the dislocation changes the energy per length by K·[ln(as1·ds/bs) − gs·ds·(2hs − ds)/(2As)]. This vanishes at the threshold thickness H(ds) = ds/2 + As·ln(as1·ds/bs)/(gs·ds). For a dislocation at the base (ds = hs), it vanishes at the misfit gradient g(hs) = 2As·ln(as1·hs/bs)/hs².
-/

open Real

namespace MisfitDislocationInALinearlyGraded

/-- With the isotropic elastic constants C₁₂ = 2ms·ns/(1 − 2ns) and C₁₁ = C₁₂ + 2ms, the biaxial modulus M = C₁₁ + C₁₂ − 2C₁₂²/C₁₁ equals 2ms(1 + ns)/(1 − ns). -/
theorem isotropic_biaxial_modulus (ms ns : ℝ) (hms : 0 < ms) (hns : 0 < ns) (hne : 1 - 2 * ns ≠ 0)
    (hne1 : 2 * ms * ns / (1 - 2 * ns) + 2 * ms ≠ 0) (hne2 : 1 - ns ≠ 0) :
    2 * ms * ns / (1 - 2 * ns) + 2 * ms + 2 * ms * ns / (1 - 2 * ns) - 2 * (2 * ms * ns / (1 - 2 * ns)) ^ 2 / (2 * ms * ns / (1 - 2 * ns) + 2 * ms) = 2 * ms * (1 + ns) / (1 - ns) := by
  grind

/-- With M = 2ms(1 + ns)/(1 − ns), the length As = K/(M·bs·cos(la)) equals bs(1 − ns·cos²(be))/(8π(1 + ns)·cos(la)), in which the shear modulus has cancelled. -/
theorem critical_thickness_length_closed_form (bs ms ns be la : ℝ) (hbs : 0 < bs) (hms : 0 < ms) (hns : 0 < ns) (hbe : 0 < be)
    (hla : 0 < la) (hne : 2 * ms * (1 + ns) / (1 - ns) * bs * cos la ≠ 0)
    (hne1 : 4 * π * (1 - ns) ≠ 0) (hne2 : 1 - ns ≠ 0) (hne3 : 8 * π * (1 + ns) * cos la ≠ 0) :
    ms * bs ^ 2 * (1 - ns * (cos be) ^ 2) / (4 * π * (1 - ns)) / (2 * ms * (1 + ns) / (1 - ns) * bs * cos la) = bs * (1 - ns * (cos be) ^ 2) / (8 * π * (1 + ns) * cos la) := by
  field_simp
  ring

/-- The derivative of the threshold thickness H with respect to the dislocation depth ds is [ds² − (2As/gs)(ln(as1·ds/bs) − 1)]/(2ds²). -/
theorem threshold_thickness_deriv_wrt_depth (ds gs As as1 bs : ℝ) (hds : 0 < ds) (hgs : 0 < gs) (hAs : 0 < As) (has1 : 0 < as1)
    (hbs : 0 < bs) :
    deriv (fun ds ↦ ds / 2 + As / (gs * ds) * log (as1 * ds / bs)) ds = (ds ^ 2 - 2 * As / gs * (log (as1 * ds / bs) - 1)) / (2 * ds ^ 2) := by
  have hder : HasDerivAt (fun ds ↦ ds / 2 + As / (gs * ds) * log (as1 * ds / bs)) _ ds :=
    ((hasDerivAt_id' _).div_const 2).fun_add (((hasDerivAt_const _ As).fun_div ((hasDerivAt_id' _).const_mul gs) (by positivity)).fun_mul ((((hasDerivAt_id' _).const_mul as1).div_const bs).log (by positivity)))
  rw [hder.deriv]
  field_simp
  ring

/-- The misfit gradient g(hs) at which a layer of thickness hs reaches the threshold for a dislocation at its base satisfies hs·g′(hs) = g(hs)·(1/L − 2), where L = ln(as1·hs/bs) is assumed nonzero. -/
theorem base_threshold_gradient_log_deriv_wrt_thickness (hs As as1 bs : ℝ) (hhs : 0 < hs) (hAs : 0 < As) (has1 : 0 < as1) (hbs : 0 < bs)
    (hne : log (as1 * hs / bs) ≠ 0) :
    hs * deriv (fun hs ↦ 2 * As * log (as1 * hs / bs) / hs ^ 2) hs = 2 * As * log (as1 * hs / bs) / hs ^ 2 * (1 / log (as1 * hs / bs) - 2) := by
  have hder : HasDerivAt (fun hs ↦ 2 * As * log (as1 * hs / bs) / hs ^ 2) _ hs :=
    (((((hasDerivAt_id' _).const_mul as1).div_const bs).log (by positivity)).const_mul (2 * As)).fun_div ((hasDerivAt_id' _).fun_pow 2) (by positivity)
  rw [hder.deriv]
  grind

end MisfitDislocationInALinearlyGraded
